import Mathlib

/-!
# Growth rate of a crystal pulled from a melt with a falling level

A crystal is pulled at the rate up from a stationary cylindrical crucible of inner radius Rb. Its flat growth interface has radius Ra. Solid and liquid have uniform, constant densities rs and rl. The meniscus height is constant and no mass is added or lost, so the interface follows the falling melt level. The melt depth consumed per unit crystal length is kf = rs·Ra²/(rl·Rb²). The mass balance gives the growth rate (crystal length added per unit time) as vf = up/(1 − kf); the theorems take this formula as given. Latent heat is released at a rate proportional to rs·Ra²·vf. The sensitivity of a quantity f to one of the parameters up, Ra, Rb, rs, rl, called x, is (x/f)·∂f/∂x with the other four fixed.
-/

open Real

namespace GrowthRateOfACrystalPulled

/-- The sensitivity of the growth rate to the pull rate is 1. -/
theorem growth_rate_sensitivity_to_pull_rate (up rs Ra rl Rb kf vf : ℝ) (hup : 0 < up) (hrs : 0 < rs) (hRa : 0 < Ra) (hrl : 0 < rl)
    (hRb : 0 < Rb) (hne : 1 - kf ≠ 0) (hne1 : vf ≠ 0)
    (hne2 : 1 - rs * Ra ^ 2 / (rl * Rb ^ 2) ≠ 0) (ekf : kf = rs * Ra ^ 2 / (rl * Rb ^ 2))
    (evf : vf = up / (1 - kf)) :
    up * deriv (fun up ↦ up / (1 - rs * Ra ^ 2 / (rl * Rb ^ 2))) up / vf = 1 := by
  subst evf ekf
  have hder : HasDerivAt (fun up ↦ up / (1 - rs * Ra ^ 2 / (rl * Rb ^ 2))) _ up :=
    (hasDerivAt_id' _).div_const (1 - rs * Ra ^ 2 / (rl * Rb ^ 2))
  rw [hder.deriv]
  grind

/-- The sensitivity of the growth rate to the crystal radius is 2·kf/(1 − kf). -/
theorem growth_rate_sensitivity_to_crystal_radius (up rs Ra rl Rb kf vf : ℝ) (hup : 0 < up) (hrs : 0 < rs) (hRa : 0 < Ra) (hrl : 0 < rl)
    (hRb : 0 < Rb) (hne : 1 - kf ≠ 0) (hne1 : vf ≠ 0)
    (hne2 : 1 - rs * Ra ^ 2 / (rl * Rb ^ 2) ≠ 0) (ekf : kf = rs * Ra ^ 2 / (rl * Rb ^ 2))
    (evf : vf = up / (1 - kf)) :
    Ra * deriv (fun Ra ↦ up / (1 - rs * Ra ^ 2 / (rl * Rb ^ 2))) Ra / vf = 2 * kf / (1 - kf) := by
  subst evf ekf
  have hder : HasDerivAt (fun Ra ↦ up / (1 - rs * Ra ^ 2 / (rl * Rb ^ 2))) _ Ra :=
    (hasDerivAt_const _ up).fun_div (((((hasDerivAt_id' _).fun_pow 2).const_mul rs).div_const (rl * Rb ^ 2)).const_sub 1) hne2
  rw [hder.deriv]
  field_simp
  ring

/-- The sensitivity of the growth rate to the inner radius of the crucible is −2·kf/(1 − kf). -/
theorem growth_rate_sensitivity_to_crucible_radius (up rs Ra rl Rb kf vf : ℝ) (hup : 0 < up) (hrs : 0 < rs) (hRa : 0 < Ra) (hrl : 0 < rl)
    (hRb : 0 < Rb) (hne : 1 - kf ≠ 0) (hne1 : vf ≠ 0)
    (hne2 : 1 - rs * Ra ^ 2 / (rl * Rb ^ 2) ≠ 0) (ekf : kf = rs * Ra ^ 2 / (rl * Rb ^ 2))
    (evf : vf = up / (1 - kf)) :
    Rb * deriv (fun Rb ↦ up / (1 - rs * Ra ^ 2 / (rl * Rb ^ 2))) Rb / vf = (-2) * kf / (1 - kf) := by
  subst evf ekf
  have hder : HasDerivAt (fun Rb ↦ up / (1 - rs * Ra ^ 2 / (rl * Rb ^ 2))) _ Rb :=
    (hasDerivAt_const _ up).fun_div (((hasDerivAt_const _ (rs * Ra ^ 2)).fun_div (((hasDerivAt_id' _).fun_pow 2).const_mul rl) (by positivity)).const_sub 1) hne2
  rw [hder.deriv]
  field_simp
  ring

/-- The sensitivity of the growth rate to the density of the solid is kf/(1 − kf). -/
theorem growth_rate_sensitivity_to_solid_density (up rs Ra rl Rb kf vf : ℝ) (hup : 0 < up) (hrs : 0 < rs) (hRa : 0 < Ra) (hrl : 0 < rl)
    (hRb : 0 < Rb) (hne : 1 - kf ≠ 0) (hne1 : vf ≠ 0)
    (hne2 : 1 - rs * Ra ^ 2 / (rl * Rb ^ 2) ≠ 0) (ekf : kf = rs * Ra ^ 2 / (rl * Rb ^ 2))
    (evf : vf = up / (1 - kf)) :
    rs * deriv (fun rs ↦ up / (1 - rs * Ra ^ 2 / (rl * Rb ^ 2))) rs / vf = kf / (1 - kf) := by
  subst evf ekf
  have hder : HasDerivAt (fun rs ↦ up / (1 - rs * Ra ^ 2 / (rl * Rb ^ 2))) _ rs :=
    (hasDerivAt_const _ up).fun_div ((((hasDerivAt_id' _).mul_const (Ra ^ 2)).div_const (rl * Rb ^ 2)).const_sub 1) hne2
  rw [hder.deriv]
  field_simp
  ring

/-- The sensitivity of the growth rate to the density of the liquid is −kf/(1 − kf). -/
theorem growth_rate_sensitivity_to_liquid_density (up rs Ra rl Rb kf vf : ℝ) (hup : 0 < up) (hrs : 0 < rs) (hRa : 0 < Ra) (hrl : 0 < rl)
    (hRb : 0 < Rb) (hne : 1 - kf ≠ 0) (hne1 : vf ≠ 0)
    (hne2 : 1 - rs * Ra ^ 2 / (rl * Rb ^ 2) ≠ 0) (ekf : kf = rs * Ra ^ 2 / (rl * Rb ^ 2))
    (evf : vf = up / (1 - kf)) :
    rl * deriv (fun rl ↦ up / (1 - rs * Ra ^ 2 / (rl * Rb ^ 2))) rl / vf = (-kf) / (1 - kf) := by
  subst evf ekf
  have hder : HasDerivAt (fun rl ↦ up / (1 - rs * Ra ^ 2 / (rl * Rb ^ 2))) _ rl :=
    (hasDerivAt_const _ up).fun_div (((hasDerivAt_const _ (rs * Ra ^ 2)).fun_div ((hasDerivAt_id' _).mul_const (Rb ^ 2)) (by positivity)).const_sub 1) hne2
  rw [hder.deriv]
  field_simp
  ring

/-- The product Ra²·vf, to which the rate of latent heat release is proportional, has sensitivity 2/(1 − kf) to the crystal radius. -/
theorem latent_heat_release_sensitivity_to_crystal_radius (up rs Ra rl Rb kf vf : ℝ) (hup : 0 < up) (hrs : 0 < rs) (hRa : 0 < Ra) (hrl : 0 < rl)
    (hRb : 0 < Rb) (hne : 1 - kf ≠ 0) (hne1 : Ra ^ 2 * vf ≠ 0)
    (hne2 : 1 - rs * Ra ^ 2 / (rl * Rb ^ 2) ≠ 0) (ekf : kf = rs * Ra ^ 2 / (rl * Rb ^ 2))
    (evf : vf = up / (1 - kf)) :
    Ra * deriv (fun Ra ↦ Ra ^ 2 * (up / (1 - rs * Ra ^ 2 / (rl * Rb ^ 2)))) Ra / (Ra ^ 2 * vf) = 2 / (1 - kf) := by
  subst evf ekf
  have hder : HasDerivAt (fun Ra ↦ Ra ^ 2 * (up / (1 - rs * Ra ^ 2 / (rl * Rb ^ 2)))) _ Ra :=
    ((hasDerivAt_id' _).fun_pow 2).fun_mul ((hasDerivAt_const _ up).fun_div (((((hasDerivAt_id' _).fun_pow 2).const_mul rs).div_const (rl * Rb ^ 2)).const_sub 1) hne2)
  rw [hder.deriv]
  field_simp
  ring

/-- When the solid has the density of the liquid, the growth rate equals the pull rate plus up·Ra²/(Rb² − Ra²), the pull rate times the ratio of the crystal's cross-section to the area of the free annulus around it. -/
theorem growth_rate_at_equal_densities (up Ra rl Rb : ℝ) (hup : 0 < up) (hRa : 0 < Ra) (hrl : 0 < rl) (hRb : 0 < Rb)
    (hne : 1 - rl * Ra ^ 2 / (rl * Rb ^ 2) ≠ 0) (hne1 : Rb ^ 2 - Ra ^ 2 ≠ 0) :
    up / (1 - rl * Ra ^ 2 / (rl * Rb ^ 2)) = up + up * Ra ^ 2 / (Rb ^ 2 - Ra ^ 2) := by
  field_simp
  ring

end GrowthRateOfACrystalPulled
